import Mathlib

/-!
# Solute carried by a solidification front: start-up transient and effect of the surface

A melt with uniform solute concentration C₀ solidifies behind a planar front moving at constant speed V toward an impermeable surface. Solute diffuses only in the liquid, with coefficient D. The solid forms at k times the liquid concentration at the front, with partition coefficient 0<k<1/2.

In units of ℓ=D/V, tau is the distance travelled by the front, xi the distance ahead of it, and om the distance from front to surface. With liquid concentration C, the relative excess u=(C−C₀)/C₀ obeys ∂u/∂tau=∂²u/∂xi²+∂u/∂xi. Its steady profile is ((1−k)/k)·exp(−xi). Corrections to this profile must satisfy the homogeneous front condition −∂u/∂xi=(1−k)u at xi=0.

The excess solute Q carried per unit area starts at zero. Laplace inversion gives its steady value minus a pole term, decaying as exp(−k(1−k)·tau), and a branch-cut term, bounded by a multiple of exp(−tau/4).
-/

open Real

namespace SoluteCarriedByASolidificationFront

/-- The decay rate 1/4 of the bound on the branch-cut term minus the decay rate k(1−k) of the pole term equals (1/2−k)². -/
theorem cut_and_pole_decay_rates_differ_by_square (k : ℝ) (hk : 0 < k) :
    1 / 4 - k * (1 - k) = (1 / 2 - k) ^ 2 := by
  ring

/-- The slow mode u = exp(−(1−k)·xi − k(1−k)·tau) satisfies −∂u/∂xi = (1−k)u at the front, xi = 0. -/
theorem slow_mode_satisfies_homogeneous_front_condition (tau k : ℝ) (htau : 0 < tau) (hk : 0 < k) :
    -deriv (fun xi ↦ exp ((-(1 - k)) * xi - k * (1 - k) * tau)) 0 = (1 - k) * exp ((-(1 - k)) * 0 - k * (1 - k) * tau) := by
  have hder : HasDerivAt (fun xi ↦ exp ((-(1 - k)) * xi - k * (1 - k) * tau)) _ 0 :=
    (((hasDerivAt_id' _).const_mul (-(1 - k))).sub_const (k * (1 - k) * tau)).exp
  rw [hder.deriv]
  ring

/-- The scaled excess Q/(C₀ℓ), approximated by its steady value minus the pole term, has the derivative (1−2k)·exp(−k(1−k)·tau) with respect to tau. -/
theorem growth_rate_of_excess_with_first_correction (tau k : ℝ) (htau : 0 < tau) (hk : 0 < k) (hne : (1 - k) ^ 2 ≠ 0) :
    deriv (fun tau ↦ (1 - k) / k * (1 - (1 - 2 * k) / (1 - k) ^ 2 * exp ((-k) * (1 - k) * tau))) tau = (1 - 2 * k) * exp ((-k) * (1 - k) * tau) := by
  have hder : HasDerivAt (fun tau ↦ (1 - k) / k * (1 - (1 - 2 * k) / (1 - k) ^ 2 * exp ((-k) * (1 - k) * tau))) _ tau :=
    ((((hasDerivAt_id' _).const_mul ((-k) * (1 - k))).exp.const_mul ((1 - 2 * k) / (1 - k) ^ 2)).const_sub 1).const_mul ((1 - k) / k)
  rw [hder.deriv]
  grind

/-- At the surface, xi = om, the gradient of the mirror-image profile ((1−k)/k)·exp(xi − 2·om) is equal and opposite to that of the steady profile. -/
theorem mirror_image_cancels_steady_gradient_at_surface (om k : ℝ) (hom : 0 < om) (hk : 0 < k) :
    deriv (fun xi ↦ (1 - k) / k * exp (xi - 2 * om)) om = -deriv (fun xi ↦ (1 - k) / k * exp (-xi)) om := by
  have hder1 : HasDerivAt (fun xi ↦ (1 - k) / k * exp (xi - 2 * om)) _ om :=
    ((hasDerivAt_id' _).sub_const (2 * om)).exp.const_mul ((1 - k) / k)
  have hder2 : HasDerivAt (fun xi ↦ (1 - k) / k * exp (-xi)) _ om :=
    (hasDerivAt_id' _).fun_neg.exp.const_mul ((1 - k) / k)
  rw [hder1.deriv, hder2.deriv]
  ring

/-- The surface correction δu = ((1−k)/k)·[exp(xi − 2·om) + r·exp(−2·xi − 2·om)], with r = (2−k)/(1+k), satisfies −∂δu/∂xi = (1−k)·δu at the front, xi = 0. -/
theorem surface_correction_satisfies_homogeneous_front_condition (om k : ℝ) (hom : 0 < om) (hk : 0 < k) :
    -deriv (fun xi ↦ (1 - k) / k * (exp (xi - 2 * om) + (2 - k) / (1 + k) * exp ((-2) * xi - 2 * om))) 0 = (1 - k) * ((1 - k) / k * (exp (0 - 2 * om) + (2 - k) / (1 + k) * exp ((-2) * 0 - 2 * om))) := by
  have hder : HasDerivAt (fun xi ↦ (1 - k) / k * (exp (xi - 2 * om) + (2 - k) / (1 + k) * exp ((-2) * xi - 2 * om))) _ 0 :=
    (((hasDerivAt_id' _).sub_const (2 * om)).exp.fun_add ((((hasDerivAt_id' _).const_mul (-2)).sub_const (2 * om)).exp.const_mul ((2 - k) / (1 + k)))).const_mul ((1 - k) / k)
  rw [hder.deriv]
  field_simp
  ring

/-- The rise in solid concentration due to the surface correction, which in units of C₀ is k times δu at the front, equals 3(1−k)/(1+k)·exp(−2·om). -/
theorem solid_concentration_rise_from_surface_correction (om k : ℝ) (hom : 0 < om) (hk : 0 < k) :
    k * ((1 - k) / k * (exp (0 - 2 * om) + (2 - k) / (1 + k) * exp ((-2) * 0 - 2 * om))) = 3 * (1 - k) / (1 + k) * exp ((-2) * om) := by
  field_simp
  ring

end SoluteCarriedByASolidificationFront
